import Mathlib

/-!
# Relaxation time for Coulomb and constant-rate scattering in a two-dimensional channel

Electrons of a nondegenerate gas occupy one two-dimensional subband with isotropic mass m. They scatter elastically by two independent mechanisms: charges at the interface, with relaxation time τ₁ = t₀x/b, and a second mechanism with the constant relaxation time τ₂ = t₀. Here x = E/(k_B T) is the electron energy E, measured from the subband bottom, in units of k_B T. The dimensionless parameter b > 0 sets the strength of the Coulomb scattering: its rate is b/(t₀x).

The two rates add at each energy, so the total relaxation time is τ = t₀x/(x + b). The mobility in a weak field is e/m times the integral of τ x e^(−x) over x from 0 to ∞, where e is the elementary charge. In units of e t₀/m, the integrand is therefore x²/(x + b) · e^(−x).
-/

open Real

namespace RelaxationTimeForCoulombAndConstant

/-- For positive x and b, the factor x²/(x + b) that multiplies e^(−x) in the mobility integrand equals x − b plus the remainder b²/(x + b). -/
theorem mobility_integrand_factor_decomposition (x b : ℝ) (hx : 0 < x) (hb : 0 < b) :
    x ^ 2 / (x + b) = x - b + b ^ 2 / (x + b) := by
  field_simp
  ring

/-- For positive x and b, the tangent at x = 2 to the reduced relaxation time τ/t₀ = x/(x + b), minus τ/t₀ itself, equals b(x − 2)²/((2 + b)²(x + b)). -/
theorem tangent_at_two_sub_relaxation_time (x b : ℝ) (hx : 0 < x) (hb : 0 < b) :
    2 / (2 + b) + b * (x - 2) / (2 + b) ^ 2 - x / (x + b) = b * (x - 2) ^ 2 / ((2 + b) ^ 2 * (x + b)) := by
  field_simp
  ring

end RelaxationTimeForCoulombAndConstant
